import Mathlib

/-!
# Volume moments of a population coagulating with a constant coefficient

Particles in a uniform gas merge in binary collisions, conserving volume, with a coagulation coefficient Ks independent of size and time (Smoluchowski equation; no sources or other losses). With n(v,t) the number concentration per unit particle volume v, the moments Mₖ = ∫ vᵏ n dv at time t are mom0, mom1, mom2, mom3. Ns is the initial number concentration, vs the initial mean particle volume, hs = M₂(0)/(Ns·vs²) and gs = M₃(0)/(Ns·vs³). The dimensionless time Ks·Ns·t/2 is xs, or x as a variable. For fixed p > 0, y is the initial value of Φ = ∫ (1 − exp(−pv)) n dv. Time and parameters are positive.

The theorems take these closed forms as given, check their rate equations and compute moment ratios: M₀ = Ns/(1 + xs), M₁ = Ns·vs, M₂ = Ns·vs²·(hs + 2xs), M₃ = Ns·vs³·(gs + 6hs·xs + 6xs²), Φ = 1/(1/y + Ks·t/2).
-/

open Real

namespace VolumeMomentsOfAPopulationCoagulating

/-- The number concentration M₀ = Ns/(1 + Ks·Ns·t/2) satisfies dM₀/dt = −Ks·M₀²/2. -/
theorem number_concentration_satisfies_rate_equation (t Ks Ns xs mom0 : ℝ) (ht : 0 < t) (hKs : 0 < Ks) (hNs : 0 < Ns)
    (exs : xs = Ks * Ns * t / 2) (emom0 : mom0 = Ns / (1 + xs)) :
    deriv (fun t ↦ Ns / (1 + Ks * Ns * t / 2)) t = (-Ks) * mom0 ^ 2 / 2 := by
  subst emom0 exs
  have hder : HasDerivAt (fun t ↦ Ns / (1 + Ks * Ns * t / 2)) _ t :=
    (hasDerivAt_const _ Ns).fun_div ((((hasDerivAt_id' _).const_mul (Ks * Ns)).div_const 2).const_add 1) (by positivity)
  rw [hder.deriv]
  field_simp
  ring

/-- The closed form of the second volume moment satisfies dM₂/dt = Ks·M₁², where M₁ = Ns·vs is the particle volume fraction. -/
theorem second_moment_satisfies_rate_equation (t Ks Ns vs hs mom1 : ℝ) (ht : 0 < t) (hKs : 0 < Ks) (hNs : 0 < Ns) (hvs : 0 < vs)
    (hhs : 0 < hs) (emom1 : mom1 = Ns * vs) :
    deriv (fun t ↦ Ns * vs ^ 2 * (hs + 2 * (Ks * Ns * t / 2))) t = Ks * mom1 ^ 2 := by
  subst emom1
  have hder : HasDerivAt (fun t ↦ Ns * vs ^ 2 * (hs + 2 * (Ks * Ns * t / 2))) _ t :=
    (((((hasDerivAt_id' _).const_mul (Ks * Ns)).div_const 2).const_mul 2).const_add hs).const_mul (Ns * vs ^ 2)
  rw [hder.deriv]
  ring

/-- For the closed-form moments, the ratio h = M₀M₂/M₁² equals 2 + (hs − 2)/(1 + xs). -/
theorem second_moment_ratio_closed_form (t Ks Ns vs hs xs mom0 mom1 mom2 : ℝ) (ht : 0 < t) (hKs : 0 < Ks) (hNs : 0 < Ns)
    (hvs : 0 < vs) (hhs : 0 < hs) (exs : xs = Ks * Ns * t / 2) (emom0 : mom0 = Ns / (1 + xs))
    (emom1 : mom1 = Ns * vs) (emom2 : mom2 = Ns * vs ^ 2 * (hs + 2 * xs)) :
    mom0 * mom2 / mom1 ^ 2 = 2 + (hs - 2) / (1 + xs) := by
  subst emom2 emom1 emom0 exs
  field_simp
  ring

/-- The moment ratio h = (hs + 2x)/(1 + x) has the derivative (2 − hs)/(1 + x)² with respect to the dimensionless time x. -/
theorem second_moment_ratio_derivative (x hs : ℝ) (hx : 0 < x) (hhs : 0 < hs) :
    deriv (fun x ↦ (hs + 2 * x) / (1 + x)) x = (2 - hs) / (1 + x) ^ 2 := by
  have hder : HasDerivAt (fun x ↦ (hs + 2 * x) / (1 + x)) _ x :=
    (((hasDerivAt_id' _).const_mul 2).const_add hs).fun_div ((hasDerivAt_id' _).const_add 1) (by positivity)
  rw [hder.deriv]
  ring

/-- The closed form of the third volume moment satisfies dM₃/dt = 3·Ks·M₁·M₂. -/
theorem third_moment_satisfies_rate_equation (t Ks Ns vs hs gs mom1 xs mom2 : ℝ) (ht : 0 < t) (hKs : 0 < Ks) (hNs : 0 < Ns)
    (hvs : 0 < vs) (hhs : 0 < hs) (hgs : 0 < gs) (emom1 : mom1 = Ns * vs)
    (exs : xs = Ks * Ns * t / 2) (emom2 : mom2 = Ns * vs ^ 2 * (hs + 2 * xs)) :
    deriv (fun t ↦ Ns * vs ^ 3 * (gs + 6 * hs * (Ks * Ns * t / 2) + 6 * (Ks * Ns * t / 2) ^ 2)) t = 3 * Ks * mom1 * mom2 := by
  subst emom2 exs emom1
  have hder : HasDerivAt (fun t ↦ Ns * vs ^ 3 * (gs + 6 * hs * (Ks * Ns * t / 2) + 6 * (Ks * Ns * t / 2) ^ 2)) _ t :=
    ((((((hasDerivAt_id' _).const_mul (Ks * Ns)).div_const 2).const_mul (6 * hs)).const_add gs).fun_add (((((hasDerivAt_id' _).const_mul (Ks * Ns)).div_const 2).fun_pow 2).const_mul 6)).const_mul (Ns * vs ^ 3)
  rw [hder.deriv]
  ring

/-- For the closed-form moments, the ratio M₀²M₃/M₁³ equals (gs + 6hs·xs + 6xs²)/(1 + xs)². -/
theorem third_moment_ratio_closed_form (t Ks Ns vs hs gs xs mom0 mom1 mom3 : ℝ) (ht : 0 < t) (hKs : 0 < Ks) (hNs : 0 < Ns)
    (hvs : 0 < vs) (hhs : 0 < hs) (hgs : 0 < gs) (exs : xs = Ks * Ns * t / 2)
    (emom0 : mom0 = Ns / (1 + xs)) (emom1 : mom1 = Ns * vs)
    (emom3 : mom3 = Ns * vs ^ 3 * (gs + 6 * hs * xs + 6 * xs ^ 2)) :
    mom0 ^ 2 * mom3 / mom1 ^ 3 = (gs + 6 * hs * xs + 6 * xs ^ 2) / (1 + xs) ^ 2 := by
  subst emom3 emom1 emom0 exs
  field_simp

/-- The closed form Φ = 1/(1/y + Ks·t/2) for the transform of the size distribution satisfies dΦ/dt = −(Ks/2)·Φ². -/
theorem distribution_transform_satisfies_rate_equation (t y Ks : ℝ) (ht : 0 < t) (hy : 0 < y) (hKs : 0 < Ks) :
    deriv (fun t ↦ 1 / (1 / y + Ks * t / 2)) t = (-Ks) / 2 * (1 / (1 / y + Ks * t / 2)) ^ 2 := by
  have hder : HasDerivAt (fun t ↦ 1 / (1 / y + Ks * t / 2)) _ t :=
    (hasDerivAt_const _ 1).fun_div ((((hasDerivAt_id' _).const_mul Ks).div_const 2).const_add (1 / y)) (by positivity)
  rw [hder.deriv]
  field_simp
  ring

end VolumeMomentsOfAPopulationCoagulating
